import Mathlib

/-!
# Row disturbance in a DRAM cell: read signal and threshold activation count

A DRAM cell has linear capacitance cs between its storage node and a plate at fixed voltage vp. It stores a one, restored to rr·vd, where vd is the supply voltage and rr the restore fraction. Each activation of a neighbouring row adds electrons, lowering the node's charge by dq. Leakage and refresh are neglected, so after N activations (N treated as continuous) the node voltage is vs = rr·vd − N·dq/cs.

For a read, the bit line, of capacitance cb, and its reference are precharged to vd/2. Complete charge sharing brings node and bit line to a common voltage, and the read signal is this voltage minus vd/2. The sense amplifier reads a one when the signal exceeds its offset voltage vo. All these quantities are taken to be positive.
-/

open Real

namespace RowDisturbanceInADramCell

/-- The common voltage vd/2 + cs·(vs − vd/2)/(cs + cb) satisfies the charge balance for sharing between the node at vs and the bit line at vd/2, whatever the plate voltage vp. -/
theorem common_voltage_conserves_charge (cs cb vd vs vp : ℝ) (hcs : 0 < cs) (hcb : 0 < cb) (hvd : 0 < vd) (hvs : 0 < vs)
    (hvp : 0 < vp) :
    cs * (vs - vp) + cb * vd / 2 = cs * (vd / 2 + cs * (vs - vd / 2) / (cs + cb) - vp) + cb * (vd / 2 + cs * (vs - vd / 2) / (cs + cb)) := by
  field_simp
  ring

/-- After half of the naive count rr·cs·vd/dq, which wrongly takes the whole charge rr·cs·vd as the margin, the node voltage is rr·vd/2. -/
theorem node_voltage_halved_at_half_naive_count (cs vd rr dq : ℝ) (hcs : 0 < cs) (hvd : 0 < vd) (hrr : 0 < rr) (hdq : 0 < dq) :
    rr * vd - rr * cs * vd / (2 * dq) * dq / cs = rr * vd / 2 := by
  field_simp
  ring

/-- At the critical node voltage vs = vd·(1/2 + (1 + cb/cs)·vo/vd), the read signal cs·(vs − vd/2)/(cs + cb) equals the amplifier offset vo. -/
theorem signal_equals_offset_at_critical_voltage (cs cb vd vo : ℝ) (hcs : 0 < cs) (hcb : 0 < cb) (hvd : 0 < vd) (hvo : 0 < vo) :
    cs * (vd * (1 / 2 + (1 + cb / cs) * vo / vd) - vd / 2) / (cs + cb) = vo := by
  field_simp
  ring

/-- With the activation count N equal to the threshold (cs·(rr − 1/2)·vd − (cs + cb)·vo)/dq, the read signal after charge sharing equals the amplifier offset vo. -/
theorem signal_equals_offset_at_threshold_count (cs cb vd vo rr dq : ℝ) (hcs : 0 < cs) (hcb : 0 < cb) (hvd : 0 < vd) (hvo : 0 < vo)
    (hrr : 0 < rr) (hdq : 0 < dq) :
    (cs * (rr * vd - (cs * (rr - 1 / 2) * vd - (cs + cb) * vo) / dq * dq / cs) + cb * vd / 2) / (cs + cb) - vd / 2 = vo := by
  field_simp
  ring

end RowDisturbanceInADramCell
